import Mathlib

/-!
# Counterpoise correction and Slater-function identities for two hydrogen atoms

Fragments A and B form a complex of energy eAB (clamped nuclei, atomic units). At the complex's geometry their energies are eAq, eBq in their own bases and eAg, eBg with the partner's functions added as ghosts (without nuclei or electrons); eA0, eB0 are their own-basis energies at their isolated equilibrium geometries.

For two hydrogen atoms a distance Rs apart, each proton carries one normalised 1s Slater function, a or b, of exponent z, and w = z·Rs. With r the distance from a's proton and h = −½∇² − 1/r, Ea = ⟨a|h|a⟩ is the atomic energy, Sab = ⟨b|a⟩ the overlap and Wab = ⟨b|1/r|a⟩. Their closed forms are taken as premises. The residual (h − Ea)a has projection (z − 1)(Wab − z·Sab) on the ghost b; rho denotes the closed form z(1 − z)w²e⁻ʷ/3.
-/

open Real

namespace CounterpoiseCorrectionAndSlaterFunctionIdentities

/-- The counterpoise binding energy, the interaction energy in the common basis plus the two deformation energies, equals the uncorrected binding energy eAB − eA0 − eB0 plus the ghost lowerings eAq − eAg and eBq − eBg. -/
theorem counterpoise_eq_uncorrected_add_ghost_lowerings (eAB eAg eBg eAq eBq eA0 eB0 : ℝ) :
    eAB - eAg - eBg + (eAq - eA0) + (eBq - eB0) = eAB - eA0 - eB0 + (eAq - eAg) + (eBq - eBg) := by
  ring

/-- The energy Ea = z²/2 − z of a Slater function differs from the exact hydrogen ground-state energy −1/2 by the basis error Ea + 1/2 = (z − 1)²/2. -/
theorem hydrogen_basis_error_eq_half_square (z Ea : ℝ) (hz : 0 < z) (eEa : Ea = z ^ 2 / 2 - z) :
    Ea + 1 / 2 = (z - 1) ^ 2 / 2 := by
  subst eEa
  ring

/-- With Sab = e⁻ʷ(1 + w + w²/3) and Wab = z·e⁻ʷ(1 + w), the projection (z − 1)(Wab − z·Sab) of the residual on the ghost equals rho = z(1 − z)w²e⁻ʷ/3. -/
theorem residual_projection_on_ghost_closed_form (z Rs w Sab Wab rho : ℝ) (hz : 0 < z) (hRs : 0 < Rs) (ew : w = z * Rs)
    (eSab : Sab = exp (-w) * (1 + w + w ^ 2 / 3)) (eWab : Wab = z * exp (-w) * (1 + w))
    (erho : rho = z * (1 - z) * w ^ 2 * exp (-w) / 3) :
    (z - 1) * (Wab - z * Sab) = rho := by
  subst erho eWab eSab ew
  ring

end CounterpoiseCorrectionAndSlaterFunctionIdentities
